import Mathlib

/-!
# Reaction front in a spherical bead: time and depth

A dilute gas reacts with the solid in a spherical bead at a sharp front, which moves inward and leaves a porous product layer. The bead radius, the temperature and the gas concentration outside the surrounding gas film are constant. The reaction is irreversible and first order in the gas, and the flow through film and layer equals the consumption at the front at each instant.

x is the depth of the front below the bead surface divided by the bead radius. Ag, Ad and As are the contributions of the gas film, the product layer and the reaction at the front to the time of complete conversion. f1 and f2 are the fractions of Ag and Ad that count up to depth x. tx = Ag·f1 + Ad·f2 + As·x is the time at which the front reaches depth x, counted from the fresh bead.
-/

open Real

namespace ReactionFrontInASphericalBead

/-- The film fraction f1 = 3x − 3x² + x³ equals 1 − (1 − x)³, which is the converted fraction of the bead when the front is at depth x. -/
theorem film_fraction_eq_conversion (x f1 : ℝ) (hx : 0 < x) (ef1 : f1 = 3 * x - 3 * x ^ 2 + x ^ 3) :
    f1 = 1 - (1 - x) ^ 3 := by
  subst ef1
  ring

/-- The layer fraction f2 = 3x² − 2x³ equals 1 − 3(1 − x)² + 2(1 − x)³, where 1 − x is the front radius divided by the bead radius. -/
theorem layer_fraction_in_terms_of_front_radius (x f2 : ℝ) (hx : 0 < x) (ef2 : f2 = 3 * x ^ 2 - 2 * x ^ 3) :
    f2 = 1 - 3 * (1 - x) ^ 2 + 2 * (1 - x) ^ 3 := by
  subst ef2
  ring

/-- Subtracting x times the time of complete conversion from tx and dividing by x(1 − x) gives (2 − x)·Ag − (1 − 2x)·Ad. This is linear in the depth x and does not contain the reaction time As. -/
theorem reduced_time_linear_in_depth (Ag Ad As x f1 f2 tx : ℝ) (hAg : 0 < Ag) (hAd : 0 < Ad) (hAs : 0 < As) (hx : 0 < x)
    (hne : x * (1 - x) ≠ 0) (ef1 : f1 = 3 * x - 3 * x ^ 2 + x ^ 3)
    (ef2 : f2 = 3 * x ^ 2 - 2 * x ^ 3) (etx : tx = Ag * f1 + Ad * f2 + As * x) :
    (tx - x * (Ag * (3 * 1 - 3 * 1 ^ 2 + 1 ^ 3) + Ad * (3 * 1 ^ 2 - 2 * 1 ^ 3) + As * 1)) / (x * (1 - x)) = (2 - x) * Ag - (1 - 2 * x) * Ad := by
  subst etx ef2 ef1
  grind

end ReactionFrontInASphericalBead
